import Mathlib

/-!
# Elastic energy and effective modulus of a sheared joint in an elastic assembly

A creeping joint connects a carrier and a board, both linearly elastic, whose different thermal expansion shears it. The joint is a prism of height Hq and cross-section Aq, with shear modulus Gq. Strains are small and loading is quasi-static. The joint carries a uniform shear stress sq and transmits the force Aq·sq. The assembly stiffness Kq is that of carrier and board in series, per joint, excluding the joint's own deformation.

Joint and assembly carry the same force while their displacements add. This gives the effective modulus k = 1/(1/Gq + Aq/(Kq·Hq)), the drop in stress per unit of creep shear strain gained at constant temperature and fixed thermal mismatch displacement. In the theorems k and 1/k are written out in full, and all variables are positive real numbers.
-/

open Real

namespace ElasticEnergyAndEffectiveModulusOf

/-- The elastic energy of the joint, Aq·Hq·sq²/(2·Gq), and that of the assembly, (Aq·sq)²/(2·Kq), add up to Aq·Hq·sq²/(2k), where 1/k = 1/Gq + Aq/(Kq·Hq). -/
theorem total_elastic_energy_in_terms_of_effective_modulus (sq Gq Kq Aq Hq : ℝ) (hsq : 0 < sq) (hGq : 0 < Gq) (hKq : 0 < Kq) (hAq : 0 < Aq)
    (hHq : 0 < Hq) :
    Aq * Hq * sq ^ 2 / (2 * Gq) + (Aq * sq) ^ 2 / (2 * Kq) = Aq * Hq * sq ^ 2 * (1 / Gq + Aq / (Kq * Hq)) / 2 := by
  field_simp

/-- At fixed Gq, Aq and Hq, the derivative of the effective modulus k = 1/(1/Gq + Aq/(Kq·Hq)) with respect to the assembly stiffness Kq equals k²·Aq/(Kq²·Hq). -/
theorem derivative_of_effective_modulus_wrt_assembly_stiffness (Gq Kq Aq Hq : ℝ) (hGq : 0 < Gq) (hKq : 0 < Kq) (hAq : 0 < Aq) (hHq : 0 < Hq) :
    deriv (fun Kq ↦ 1 / (1 / Gq + Aq / (Kq * Hq))) Kq = (1 / (1 / Gq + Aq / (Kq * Hq))) ^ 2 * Aq / (Kq ^ 2 * Hq) := by
  have hder : HasDerivAt (fun Kq ↦ 1 / (1 / Gq + Aq / (Kq * Hq))) _ Kq :=
    (hasDerivAt_const _ 1).fun_div (((hasDerivAt_const _ Aq).fun_div ((hasDerivAt_id' _).mul_const Hq) (by positivity)).const_add (1 / Gq)) (by positivity)
  rw [hder.deriv]
  field_simp
  ring

end ElasticEnergyAndEffectiveModulusOf
